import Mathlib

/-!
# Gibbs–Thomson shift of a metal nanofilament: response to warming and rate of change of the radius

A cylindrical metal filament of radius r in an electrolyte has its equilibrium potential shifted from the bulk electrode's by ΔE = −γΩ/(ze·r), with interface energy γ per area, atomic volume Ω and ion charge ze.

In the first theorem, the filament is warmed by y and expands freely with linear expansion coefficient ws. Its interface energy is gs − ks·y, where gs is the initial value and ks the interface entropy per area. The shift divided by its initial value is then (1 − ks·y/gs)(1 + ws·y)².

In the second, the filament is held at voltage y against the bulk electrode and dissolves with current density (y − ΔE)/ks, where ks is a constant area-specific resistance. Here rs is r, gs is γ, ws is Ω and qs is ze, so dr/dt = −ws/(qs·ks)·(y + gs·ws/(qs·rs)).
-/

open Real

namespace GibbsThomsonShiftOfAMetal

/-- The derivative of the relative shift (1 − ks·y/gs)(1 + ws·y)² with respect to the temperature rise y, at y = 0, is 2·ws − ks/gs: twice the linear expansion coefficient minus the ratio of interface entropy to initial interface energy. -/
theorem initial_slope_of_relative_shift_with_warming (gs ws ks : ℝ) (hgs : 0 < gs) (hws : 0 < ws) (hks : 0 < ks) :
    deriv (fun y ↦ (1 - ks * y / gs) * (1 + ws * y) ^ 2) 0 = 2 * ws - ks / gs := by
  have hder : HasDerivAt (fun y ↦ (1 - ks * y / gs) * (1 + ws * y) ^ 2) _ 0 :=
    ((((hasDerivAt_id' _).const_mul ks).div_const gs).const_sub 1).fun_mul ((((hasDerivAt_id' _).const_mul ws).const_add 1).fun_pow 2)
  rw [hder.deriv]
  ring

/-- At fixed applied voltage y, the derivative of the radial growth rate dr/dt with respect to the radius rs is gs·ws²/(qs²·ks·rs²), whatever the value of the voltage. -/
theorem derivative_of_radial_growth_rate_with_respect_to_radius (rs gs ws qs ks y : ℝ) (hrs : 0 < rs) (hgs : 0 < gs) (hws : 0 < ws) (hqs : 0 < qs)
    (hks : 0 < ks) :
    deriv (fun rs ↦ (-ws) / (qs * ks) * (y + gs * ws / (qs * rs))) rs = gs * ws ^ 2 / (qs ^ 2 * ks * rs ^ 2) := by
  have hder : HasDerivAt (fun rs ↦ (-ws) / (qs * ks) * (y + gs * ws / (qs * rs))) _ rs :=
    (((hasDerivAt_const _ (gs * ws)).fun_div ((hasDerivAt_id' _).const_mul qs) (by positivity)).const_add y).const_mul ((-ws) / (qs * ks))
  rw [hder.deriv]
  field_simp
  ring

end GibbsThomsonShiftOfAMetal
